import Mathlib

/-!
# Collisional interruptions and the peak of a spectral line

In a pure gas, collisions interrupt the oscillating dipoles of the molecules. They arrive independently at a constant rate, and each gives the dipole it hits a uniformly random phase. The time in units of the mean time between interruptions is x, and the probability of exactly k interruptions in this time is exp(−x)·xᵏ/k!.

The two levels of the line also decay, and g is the sum of their population decay rates. The mean relative speed of the molecules times the collision cross section is b, so that at number density n the interruption rate is n·b. Decay and collisions together give a Lorentzian line. With Doppler shifts left out and the profile normalized to unit area in frequency, n times its peak value is 4n/(g + 2n·b). This tends to 2/b at high density.
-/

open Real

namespace CollisionalInterruptionsAndThePeakOf

/-- The derivative with respect to x of the probability of exactly three interruptions is the probability of exactly two minus the probability of exactly three. -/
theorem deriv_prob_three_interruptions (x : ℝ) (hx : 0 < x) :
    deriv (fun x ↦ exp (-x) * x ^ 3 / 6) x = exp (-x) * x ^ 2 / 2 - exp (-x) * x ^ 3 / 6 := by
  have hder : HasDerivAt (fun x ↦ exp (-x) * x ^ 3 / 6) _ x :=
    ((hasDerivAt_id' _).fun_neg.exp.fun_mul ((hasDerivAt_id' _).fun_pow 3)).div_const 6
  rw [hder.deriv]
  ring

/-- At the number density g/(2b), the density times the peak value of the line profile equals 1/b. -/
theorem density_times_line_peak_at_half_limit (g b : ℝ) (hg : 0 < g) (hb : 0 < b) :
    4 * (g / (2 * b)) / (g + 2 * (g / (2 * b)) * b) = 1 / b := by
  field_simp
  ring

end CollisionalInterruptionsAndThePeakOf
